import Mathlib

/-!
# Saturation voltage of a bipolar transistor

An npn transistor in steady saturation has a uniform, field-free base at low injection, with both junctions strongly forward biased. Ohmic drops and depletion-layer recombination are neglected. I_B and I_C count into the device, I_E out of it. The forward gain gF is I_C/I_B at zero base-collector voltage, and the reverse gain gR is −I_E/I_B at zero base-emitter voltage. The ratio of the excess electron density at the emitter edge of the base to that at the collector edge is rr, and it fixes the collector-emitter voltage V_CE = V_T ln(rr), where V_T is the thermal voltage. The symbol s is the forced gain I_C/I_B, except in the theorem on the inverted connection, where it is the load ratio −I_E/I_B. There, aFs = gF/(1 + gF) is the forward transfer fraction.
-/

open Real

namespace SaturationVoltageOfABipolarTransistor

/-- If the density ratio is (1 + 1/gR + s/gR)/(1 − s/gF), then the ratio of collector to base current calculated from it equals s. -/
theorem density_ratio_reproduces_forced_gain (gF gR s rr : ℝ) (hgF : 0 < gF) (hgR : 0 < gR) (hs : 0 < s) (hne : 1 - s / gF ≠ 0)
    (hne1 : rr / gF + 1 / gR ≠ 0) (err : rr = (1 + 1 / gR + s / gR) / (1 - s / gF)) :
    (rr - 1 - 1 / gR) / (rr / gF + 1 / gR) = s := by
  subst err
  grind

/-- The reciprocal of the density ratio at forced gain −1 − s equals (1/aFs + s/gF)/(1 − s/gR). This is the expression for the normal connection with the forward and reverse quantities exchanged. -/
theorem inverted_density_ratio_exchanges_gains (gF gR s aFs : ℝ) (hgF : 0 < gF) (hgR : 0 < gR) (hs : 0 < s)
    (hne : (1 + 1 / gR + ((-1) - s) / gR) / (1 - ((-1) - s) / gF) ≠ 0)
    (hne1 : 1 - ((-1) - s) / gF ≠ 0) (hne2 : 1 - s / gR ≠ 0) (eaFs : aFs = gF / (1 + gF)) :
    1 / ((1 + 1 / gR + ((-1) - s) / gR) / (1 - ((-1) - s) / gF)) = (1 / aFs + s / gF) / (1 - s / gR) := by
  subst eaFs
  field_simp
  ring

/-- At the forced gain −gF/(gF + gR), the density ratio is 1, which corresponds to zero collector-emitter voltage. -/
theorem density_ratio_eq_one_at_zero_voltage_gain (gF gR : ℝ) (hgF : 0 < gF) (hgR : 0 < gR) (hne : 1 - (-gF) / (gF + gR) / gF ≠ 0) :
    (1 + 1 / gR + (-gF) / (gF + gR) / gR) / (1 - (-gF) / (gF + gR) / gF) = 1 := by
  grind

/-- The derivative of the density ratio with respect to the forced gain s, divided by the ratio itself, is 1/(gR + 1 + s) + 1/(gF − s). -/
theorem relative_slope_of_density_ratio (gF gR s rr : ℝ) (hgF : 0 < gF) (hgR : 0 < gR) (hs : 0 < s) (hne : 1 - s / gF ≠ 0)
    (hne1 : rr ≠ 0) (hne2 : gF - s ≠ 0) (err : rr = (1 + 1 / gR + s / gR) / (1 - s / gF)) :
    deriv (fun s ↦ (1 + 1 / gR + s / gR) / (1 - s / gF)) s / rr = 1 / (gR + 1 + s) + 1 / (gF - s) := by
  subst err
  have hder : HasDerivAt (fun s ↦ (1 + 1 / gR + s / gR) / (1 - s / gF)) _ s :=
    (((hasDerivAt_id' _).div_const gR).const_add (1 + 1 / gR)).fun_div (((hasDerivAt_id' _).div_const gF).const_sub 1) hne
  rw [hder.deriv]
  field_simp
  ring

end SaturationVoltageOfABipolarTransistor
